import Mathlib

/-!
# Born–Mayer crystal: two elastic coefficients in partial fractions

An ionic crystal is compressed or stretched uniformly, so that the nearest-neighbour distance r alone describes it. Its energy per ion pair is E(r) = −A/r + B·exp(−r/ρ), a Coulomb attraction of strength A and a repulsion of strength B and range ρ. Thermal and zero-point terms are left out. The pressure P is zero at r = r₀, where the bulk modulus is K₀.

In the theorems, s is the ratio r₀/ρ, and Kp is the derivative of the bulk modulus with respect to pressure, dK/dP, at P = 0. The second theorem concerns the coefficient c in the expansion P = 3K₀[ε + cε² + O(ε³)], where ε = 1 − r/r₀ and c = (s² + 4s − 14)/(2(s − 2)).
-/

open Real

namespace BornMayerCrystalTwoElasticCoefficients

/-- If the pressure derivative of the bulk modulus at zero pressure is (s² + 3s − 12)/(3(s − 2)), then it equals (s + 5)/3 minus 2/(3(s − 2)). -/
theorem bulk_modulus_pressure_derivative_partial_fractions (s Kp : ℝ) (hs : 0 < s) (hne : 3 * (s - 2) ≠ 0)
    (eKp : Kp = (s ^ 2 + 3 * s - 12) / (3 * (s - 2))) :
    Kp = (s + 5) / 3 - 2 / (3 * (s - 2)) := by
  subst eKp
  grind

/-- The coefficient c of the quadratic strain term, (s² + 4s − 14)/(2(s − 2)), equals (s + 6)/2 minus 1/(s − 2). -/
theorem quadratic_strain_coefficient_partial_fractions (s : ℝ) (hs : 0 < s) (hne : 2 * (s - 2) ≠ 0) (hne1 : s - 2 ≠ 0) :
    (s ^ 2 + 4 * s - 14) / (2 * (s - 2)) = (s + 6) / 2 - 1 / (s - 2) := by
  field_simp
  ring

end BornMayerCrystalTwoElasticCoefficients
